import Mathlib

/-!
# Spectral function of a damped two-dimensional band with a linear self-energy

The tunnelling density of states of a two-dimensional parabolic band is proportional to the integral of the spectral function A over the bare band energy ep = ħ²k²/2m. Here w is the energy ω, muF the chemical potential μ, and eF the bare band energy at the Fermi wavevector. The model's retarded self-energy has constant damping G = −Im Σ > 0 and real part Re Σ = S0 + lam·ep + (1 − 1/Z)(w − muF). S0 is a constant energy shift, lam = ∂Re Σ/∂ep is taken positive, and Z > 0 is the quasiparticle weight, with 1/Z = 1 − ∂Re Σ/∂w. The definition of the Fermi wavevector gives muF = S0 + (1 + lam)·eF. The spectral function is A = G/(π[(w − ep − Re Σ)² + G²]).
-/

open Real

namespace SpectralFunctionOfADampedTwo

/-- For the linear self-energy, with muF = S0 + (1 + lam)·eF, the energy difference w − ep − Re Σ in the denominator of the spectral function equals (w − muF)/Z + (1 + lam)(eF − ep). -/
theorem energy_minus_band_energy_minus_re_self_energy (ep eF lam Z w S0 muF : ℝ) (hep : 0 < ep) (heF : 0 < eF) (hlam : 0 < lam) (hZ : 0 < Z)
    (emuF : muF = S0 + (1 + lam) * eF) :
    w - ep - (S0 + lam * ep + (1 - 1 / Z) * (w - muF)) = (w - muF) / Z + (1 + lam) * (eF - ep) := by
  subst emuF
  ring

/-- The derivative of arctan((1 + lam)(ep − eF)/G)/(π(1 + lam)) with respect to the bare band energy ep is the Lorentzian G/(π[((1 + lam)(ep − eF))² + G²]), the spectral function at the Fermi level. -/
theorem arctan_antiderivative_of_spectral_function_at_fermi_level (ep eF G lam : ℝ) (hep : 0 < ep) (heF : 0 < eF) (hG : 0 < G) (hlam : 0 < lam)
    (hne : π * (((1 + lam) * (ep - eF)) ^ 2 + G ^ 2) ≠ 0) :
    deriv (fun ep ↦ arctan ((1 + lam) * (ep - eF) / G) / (π * (1 + lam))) ep = G / (π * (((1 + lam) * (ep - eF)) ^ 2 + G ^ 2)) := by
  have hder : HasDerivAt (fun ep ↦ arctan ((1 + lam) * (ep - eF) / G) / (π * (1 + lam))) _ ep :=
    ((((hasDerivAt_id' _).sub_const eF).const_mul (1 + lam)).div_const G).arctan.div_const (π * (1 + lam))
  rw [hder.deriv]
  field_simp
  ring

end SpectralFunctionOfADampedTwo
